import Mathlib

/-!
# The Later of Two Gaussian Signal Arrivals

A gate waits for the later of two signals, whose arrival times X₁ and X₂ are jointly Gaussian. Their means are p1 and p2, their standard deviations g1 and g2, and their correlation is r. In the one-variable model, Xᵢ = pᵢ + gᵢZ with the same standard normal Z and g2 > g1, and the two lines cross at Z = (p1 − p2)/(g2 − g1). For a general pair, the difference X₂ − X₁ has the variance g1² + g2² − 2·r·g1·g2, taken to be nonzero. W is this difference minus its mean, divided by its standard deviation. Each arrival is split into its mean, a part proportional to W, and a remainder uncorrelated with W.
-/

open Real

namespace TheLaterOfTwoGaussianSignal

/-- In the one-variable model, the factor multiplying the normal density at the crossing point in the second moment of the later arrival equals the sum of the means times the difference of the standard deviations, g2 − g1. -/
theorem second_moment_density_factor (p1 p2 g1 g2 : ℝ) (hp1 : 0 < p1) (hp2 : 0 < p2) (hg1 : 0 < g1) (hg2 : 0 < g2)
    (hne : g2 - g1 ≠ 0) :
    2 * (p2 * g2 - p1 * g1) + (p1 - p2) / (g2 - g1) * (g2 ^ 2 - g1 ^ 2) = (p1 + p2) * (g2 - g1) := by
  field_simp
  ring

/-- The variance of the first arrival minus the square of its covariance with W equals g1²·g2²·(1 − r²) divided by the variance of the arrival difference. -/
theorem remainder_variance_from_first_arrival (g1 g2 r : ℝ) (hg1 : 0 < g1) (hg2 : 0 < g2) (hr : 0 < r)
    (hne : g1 ^ 2 + g2 ^ 2 - 2 * r * g1 * g2 ≠ 0) :
    g1 ^ 2 - (r * g1 * g2 - g1 ^ 2) ^ 2 / (g1 ^ 2 + g2 ^ 2 - 2 * r * g1 * g2) = g1 ^ 2 * g2 ^ 2 * (1 - r ^ 2) / (g1 ^ 2 + g2 ^ 2 - 2 * r * g1 * g2) := by
  grind

/-- The variance of the second arrival minus the square of its covariance with W equals g1²·g2²·(1 − r²) divided by the variance of the arrival difference. -/
theorem remainder_variance_from_second_arrival (g1 g2 r : ℝ) (hg1 : 0 < g1) (hg2 : 0 < g2) (hr : 0 < r)
    (hne : g1 ^ 2 + g2 ^ 2 - 2 * r * g1 * g2 ≠ 0) :
    g2 ^ 2 - (g2 ^ 2 - r * g1 * g2) ^ 2 / (g1 ^ 2 + g2 ^ 2 - 2 * r * g1 * g2) = g1 ^ 2 * g2 ^ 2 * (1 - r ^ 2) / (g1 ^ 2 + g2 ^ 2 - 2 * r * g1 * g2) := by
  grind

end TheLaterOfTwoGaussianSignal
